import Mathlib

/-!
# Light scattered by a void in an absorbing wafer

A spherical void (radius r, refractive index 1) lies in a wafer of dispersion-free refractive index m. At photon energy En it is treated as a Rayleigh scatterer with cross section σ = (8π/3)k⁴r⁶((1 − m²)/(1 + 2m²))², where k = m·En/(ħc). Below the edge energy Ez, the wafer's power absorption coefficient follows the Urbach law a = a₀·exp((En − Ez)/Ew), with Urbach energy Ew. Light travels a geometric length L to the void and back, and b = a₀L.

Assuming single scattering and Beer–Lambert attenuation, the detected power per incident power is S = η(σ/A)·exp(−aL) = Cs·En⁴·exp(−b·exp((En − Ez)/Ew)). The beam area A and the transmission and collection factor η are independent of energy, so Cs = ησ/(A·En⁴) is a constant. In the theorems, log is the natural logarithm.
-/

open Real

namespace LightScatteredByAVoidIn

/-- For a void in a medium of index m > 0, the squared relative index is 1/m², and the Rayleigh contrast factor (1/m² − 1)/(1/m² + 2) equals (1 − m²)/(1 + 2m²). -/
theorem rayleigh_contrast_factor_of_void (m : ℝ) (hm : 0 < m) :
    (1 / m ^ 2 - 1) / (1 / m ^ 2 + 2) = (1 - m ^ 2) / (1 + 2 * m ^ 2) := by
  field_simp

/-- For positive En, Ez, Ew, b and Cs, the derivative of ln S with respect to the photon energy En is 4/En − aL/Ew, where aL = b·exp((En − Ez)/Ew) is the optical depth of the path in the Urbach model. -/
theorem deriv_log_signal_wrt_photon_energy (En Ez Ew b Cs : ℝ) (hEn : 0 < En) (hEz : 0 < Ez) (hEw : 0 < Ew) (hb : 0 < b)
    (hCs : 0 < Cs) :
    deriv (fun En ↦ log (Cs * En ^ 4 * exp ((-b) * exp ((En - Ez) / Ew)))) En = 4 / En - b * exp ((En - Ez) / Ew) / Ew := by
  have hder : HasDerivAt (fun En ↦ log (Cs * En ^ 4 * exp ((-b) * exp ((En - Ez) / Ew)))) _ En :=
    ((((hasDerivAt_id' _).fun_pow 4).const_mul Cs).fun_mul ((((hasDerivAt_id' _).sub_const Ez).div_const Ew).exp.const_mul (-b)).exp).log (by positivity)
  rw [hder.deriv]
  field_simp
  ring

end LightScatteredByAVoidIn
